import Mathlib

/-!
# Electric dipole of a spin in a regular ligand tetrahedron

A metal ion with a classical, dimensionless spin vector (Sx, Sy, Sz) sits at the centre of a regular tetrahedron of four equivalent ligands. The unit vectors from the metal to ligands 1 to 4 are (1, 1, 1)/√3, (1, −1, −1)/√3, (−1, 1, −1)/√3 and (−1, −1, 1)/√3. The scalar products of the spin vector with these unit vectors are s1, s2, s3 and s4.

It is taken as a premise that each bond carries an electric dipole along its unit vector, and that the part depending on the spin direction is A times the square of that bond's scalar product. The coefficient A has the unit of a dipole moment and may have either sign. The site dipole is the sum of these four bond dipoles.
-/

open Real

namespace ElectricDipoleOfASpinIn

/-- The x component of the site dipole, summed over the four bonds, equals 8A/(3√3) times the product of the y and z components of the spin. -/
theorem site_dipole_x_eq_const_mul_sy_sz (Sx Sy Sz A s1 s2 s3 s4 : ℝ) (es1 : s1 = (Sx + Sy + Sz) / √3)
    (es2 : s2 = (Sx - Sy - Sz) / √3) (es3 : s3 = ((-Sx) + Sy - Sz) / √3)
    (es4 : s4 = ((-Sx) - Sy + Sz) / √3) :
    A * (s1 ^ 2 + s2 ^ 2 - s3 ^ 2 - s4 ^ 2) / √3 = 8 * A / (3 * √3) * Sy * Sz := by
  subst es4 es3 es2 es1
  field_simp
  rw [Real.sq_sqrt (by positivity)]
  ring

/-- The y component of the site dipole, summed over the four bonds, equals 8A/(3√3) times the product of the z and x components of the spin. -/
theorem site_dipole_y_eq_const_mul_sz_sx (Sx Sy Sz A s1 s2 s3 s4 : ℝ) (es1 : s1 = (Sx + Sy + Sz) / √3)
    (es2 : s2 = (Sx - Sy - Sz) / √3) (es3 : s3 = ((-Sx) + Sy - Sz) / √3)
    (es4 : s4 = ((-Sx) - Sy + Sz) / √3) :
    A * (s1 ^ 2 - s2 ^ 2 + s3 ^ 2 - s4 ^ 2) / √3 = 8 * A / (3 * √3) * Sz * Sx := by
  subst es4 es3 es2 es1
  field_simp
  rw [Real.sq_sqrt (by positivity)]
  ring

/-- The z component of the site dipole, summed over the four bonds, equals 8A/(3√3) times the product of the x and y components of the spin. -/
theorem site_dipole_z_eq_const_mul_sx_sy (Sx Sy Sz A s1 s2 s3 s4 : ℝ) (es1 : s1 = (Sx + Sy + Sz) / √3)
    (es2 : s2 = (Sx - Sy - Sz) / √3) (es3 : s3 = ((-Sx) + Sy - Sz) / √3)
    (es4 : s4 = ((-Sx) - Sy + Sz) / √3) :
    A * (s1 ^ 2 - s2 ^ 2 - s3 ^ 2 + s4 ^ 2) / √3 = 8 * A / (3 * √3) * Sx * Sy := by
  subst es4 es3 es2 es1
  field_simp
  rw [Real.sq_sqrt (by positivity)]
  ring

end ElectricDipoleOfASpinIn
